import Mathlib

/-!
# Hole continuity on a diode mesh: edge flux and one elimination step

Steady hole transport in a silicon diode is discretised on a mesh with fixed potential u, in units of the thermal voltage. Along an edge of length h, the diffusivity D and flux −D(p′ + pu′) are constant and u is linear; p is the hole density. Write B(x) = x/(eˣ − 1).

On an edge, t is distance divided by h, d the rise in u, pa and pb the start and end densities, prof the density at t, and fl the flux divided by D/h. The values of u at two neighbouring nodes are x1 and x2.

Gaussian elimination of the resulting system acts on matrices with nonpositive off-diagonal entries. With three columns, the pivot row is (a, −b, −c), the second row is (−f1, f2, −f3), and (w1, w2, w3) is a weight vector; these nine symbols are positive.
-/

open Real

namespace HoleContinuityOnADiodeMesh

/-- For a positive potential step d and positive densities pa and pb, let fl = B(d)·pa − B(−d)·pb. The profile prof = (pa + fl/d)·exp(−d·t) − fl/d satisfies the drift-diffusion law −∂prof/∂t − d·prof = fl at every t > 0. -/
theorem exponential_profile_carries_constant_flux (t d pa pb fl prof : ℝ) (ht : 0 < t) (hd : 0 < d) (hpa : 0 < pa) (hpb : 0 < pb)
    (hne : exp d - 1 ≠ 0) (hne1 : exp (-d) - 1 ≠ 0)
    (efl : fl = d / (exp d - 1) * pa - (-d) / (exp (-d) - 1) * pb)
    (eprof : prof = (pa + fl / d) * exp ((-d) * t) - fl / d) :
    (-deriv (fun t ↦ (pa + (d / (exp d - 1) * pa - (-d) / (exp (-d) - 1) * pb) / d) * exp ((-d) * t) - (d / (exp d - 1) * pa - (-d) / (exp (-d) - 1) * pb) / d) t) - d * prof = fl := by
  subst eprof efl
  have hder : HasDerivAt (fun t ↦ (pa + (d / (exp d - 1) * pa - (-d) / (exp (-d) - 1) * pb) / d) * exp ((-d) * t) - (d / (exp d - 1) * pa - (-d) / (exp (-d) - 1) * pb) / d) _ t :=
    (((hasDerivAt_id' _).const_mul (-d)).exp.const_mul (pa + (d / (exp d - 1) * pa - (-d) / (exp (-d) - 1) * pb) / d)).sub_const ((d / (exp d - 1) * pa - (-d) / (exp (-d) - 1) * pb) / d)
  rw [hder.deriv]
  field_simp
  ring

/-- For distinct positive node potentials x1 and x2, the edge coefficient B(x2 − x1) times the Boltzmann factor exp(−x1) equals (x2 − x1)/(exp(x2) − exp(x1)), an expression symmetric in the two nodes. -/
theorem bernoulli_times_boltzmann_factor_symmetric_form (x1 x2 : ℝ) (hx1 : 0 < x1) (hx2 : 0 < x2) (hne : exp (x2 - x1) - 1 ≠ 0)
    (hne1 : exp x2 - exp x1 ≠ 0) :
    (x2 - x1) / (exp (x2 - x1) - 1) * exp (-x1) = (x2 - x1) / (exp x2 - exp x1) := by
  simp only [Real.exp_add, Real.exp_sub, Real.exp_neg]
  field_simp

/-- After elimination with pivot a, the two remaining entries of the second row, weighted by w2 and w3, sum to that row's original weighted sum plus f1/a times the weighted sum of the pivot row. -/
theorem weighted_row_sum_after_elimination_step (a b c f1 f2 f3 w1 w2 w3 : ℝ) (ha : 0 < a) (hb : 0 < b) (hc : 0 < c) (hf1 : 0 < f1)
    (hf2 : 0 < f2) (hf3 : 0 < f3) (hw1 : 0 < w1) (hw2 : 0 < w2) (hw3 : 0 < w3) :
    (f2 - f1 * b / a) * w2 + ((-f3) - f1 * c / a) * w3 = (-f1) * w1 + f2 * w2 - f3 * w3 + f1 / a * (a * w1 - b * w2 - c * w3) := by
  field_simp
  ring

end HoleContinuityOnADiodeMesh
